import Mathlib

/-!
# Density of states and gate capacitance at the barrier top of a ballistic transistor

At the barrier top of a ballistic transistor, a parabolic, isotropic two-dimensional subband holds two electron streams, one filled from the source and one from the drain. The barrier top couples electrostatically to the gate alone.

k1 is the wave number, m1 the effective mass and hb the reduced Planck constant ħ. x is the Fermi level of the contact that fills a stream and s the energy of the subband edge, both divided by kT.

Per unit area, c1 is the gate insulator capacitance, and p1 and r1 are the quantum capacitances of the source-filled and drain-filled streams. The gate-source capacitance is then c1·p1/(c1 + p1 + r1). The equilibrium estimate of it instead puts c1 in series with 2·p1, which gives 2·c1·p1/(c1 + 2·p1).
-/

open Real

namespace DensityOfStatesAndGateCapacitance

/-- For the subband energy ħ²k²/(2m), the density of states per area and energy, with both spins included, is m/(πħ²). -/
theorem density_of_states_of_parabolic_2d_subband (k1 m1 hb : ℝ) (hk1 : 0 < k1) (hm1 : 0 < m1) (hhb : 0 < hb)
    (hne : deriv (fun k1 ↦ hb ^ 2 * k1 ^ 2 / (2 * m1)) k1 ≠ 0) :
    2 * 2 * π * k1 / (2 * π) ^ 2 / deriv (fun k1 ↦ hb ^ 2 * k1 ^ 2 / (2 * m1)) k1 = m1 / (π * hb ^ 2) := by
  have hder : HasDerivAt (fun k1 ↦ hb ^ 2 * k1 ^ 2 / (2 * m1)) _ k1 :=
    (((hasDerivAt_id' _).fun_pow 2).const_mul (hb ^ 2)).div_const (2 * m1)
  rw [hder.deriv]
  field_simp
  ring

/-- The electron density of a stream is proportional to ln(1 + exp(x − s)). The derivative of this logarithm with respect to the reduced subband edge s is minus the Fermi function at the subband edge. -/
theorem deriv_of_stream_filling_is_neg_fermi_function (x s : ℝ) :
    deriv (fun s ↦ log (1 + exp (x - s))) s = (-1) / (1 + exp (s - x)) := by
  have hder : HasDerivAt (fun s ↦ log (1 + exp (x - s))) _ s :=
    (((hasDerivAt_id' _).const_sub x).exp.const_add 1).log (by positivity)
  rw [hder.deriv]
  simp only [Real.exp_add, Real.exp_sub, Real.exp_neg]
  field_simp
  ring

/-- The ratio of the equilibrium estimate to the gate-source capacitance, minus one, equals (c1 + 2·r1)/(c1 + 2·p1). This is the relative error of the estimate. -/
theorem relative_error_of_equilibrium_gate_source_capacitance (c1 p1 r1 : ℝ) (hc1 : 0 < c1) (hp1 : 0 < p1) (hr1 : 0 < r1) :
    2 * (c1 + p1 + r1) / (c1 + 2 * p1) - 1 = (c1 + 2 * r1) / (c1 + 2 * p1) := by
  field_simp
  ring

end DensityOfStatesAndGateCapacitance
